import Mathlib

/-!
# Confinement and the cyclotron mass of a nonparabolic two-dimensional electron gas

Independent electrons fill one spin-degenerate subband at zero temperature to sheet density n, in a weak perpendicular magnetic field. The bulk band energy κ obeys κ(1 + bκ) = g, where b > 0 is the nonparabolicity and g = ħ²k²/(2m), with band-edge mass m and in-plane wave number k. At the Fermi level g = πħ²n/m. For subband energy E, the cyclotron mass satisfies m_c/m = 1/(dE/dg); neglecting confinement gives √(1 + 4bg).

The symbol t is the kinetic energy of the confined motion in a parabolic band of mass m. In a flat hard-walled well of width L, t = π²ħ²/(2mL²), and the model's ground subband obeys E(1 + bE) = g + t, so E = (√(1 + 4b(g + t)) − 1)/(2b). To first order in b, the subband-edge mass is m(1 + 2bt).
-/

open Real

namespace ConfinementAndTheCyclotronMassOf

/-- For the ground subband of a flat well, with g, b, t positive and dE/dg nonzero, the mass ratio m_c/m = 1/(dE/dg) equals √(1 + 4bg + 4bt). -/
theorem flat_well_cyclotron_mass_ratio (g b t : ℝ) (hg : 0 < g) (hb : 0 < b) (ht : 0 < t)
    (hne : deriv (fun g ↦ (√(1 + 4 * b * (g + t)) - 1) / (2 * b)) g ≠ 0) :
    1 / deriv (fun g ↦ (√(1 + 4 * b * (g + t)) - 1) / (2 * b)) g = √(1 + 4 * b * g + 4 * b * t) := by
  have hder : HasDerivAt (fun g ↦ (√(1 + 4 * b * (g + t)) - 1) / (2 * b)) _ g :=
    ((((((hasDerivAt_id' _).add_const t).const_mul (4 * b)).const_add 1).sqrt (by positivity)).sub_const 1).div_const (2 * b)
  rw [hder.deriv]
  field_simp
  ring

/-- For positive g and b, the derivative of the flat-well mass ratio √(1 + 4b(g + t)) with respect to t at t = 0 is 2b/√(1 + 4bg). -/
theorem flat_well_mass_ratio_slope_at_zero_confinement (g b : ℝ) (hg : 0 < g) (hb : 0 < b) :
    deriv (fun t ↦ √(1 + 4 * b * (g + t))) 0 = 2 * b / √(1 + 4 * b * g) := by
  have hder : HasDerivAt (fun t ↦ √(1 + 4 * b * (g + t))) _ 0 :=
    ((((hasDerivAt_id' _).const_add g).const_mul (4 * b)).const_add 1).sqrt (by positivity)
  rw [hder.deriv]
  ring

/-- The Fermi-level cyclotron mass formula without confinement, with m replaced by the subband-edge mass m(1 + 2bt), reads (1 + 2bt)√(1 + 4bg/(1 + 2bt)) in units of m. For fixed positive g and t, its derivative with respect to the nonparabolicity b at b = 0 is 2(g + t). -/
theorem edge_mass_formula_slope_at_zero_nonparabolicity (g t : ℝ) (hg : 0 < g) (ht : 0 < t) (hne : 1 + 2 * 0 * t ≠ 0) :
    deriv (fun b ↦ (1 + 2 * b * t) * √(1 + 4 * b * g / (1 + 2 * b * t))) 0 = 2 * (g + t) := by
  have hder : HasDerivAt (fun b ↦ (1 + 2 * b * t) * √(1 + 4 * b * g / (1 + 2 * b * t))) _ 0 :=
    ((((hasDerivAt_id' _).const_mul 2).mul_const t).const_add 1).fun_mul ((((((hasDerivAt_id' _).const_mul 4).mul_const g).fun_div ((((hasDerivAt_id' _).const_mul 2).mul_const t).const_add 1) (by positivity)).const_add 1).sqrt (by positivity))
  rw [hder.deriv]
  simp
  ring

end ConfinementAndTheCyclotronMassOf
